import Mathlib

/-!
# Algebraic steps in the Thomas–Fermi atom and the Scott correction to the united-atom limit

Neutral atoms are described in Hartree atomic units, with the following premises. In the Thomas–Fermi model the potential at distance s from a nucleus of charge Z is Zχ(s/a)/s, where the screening length a satisfies a³ = 9π²/(128Z). Far out, the screening function χ approaches Sommerfeld's asymptote 144(a/s)³.

Near the nucleus, the lowest x hydrogenic shells hold x(x+1)(2x+1)/3 electrons, whereas phase-space counting gives 2ν³/3 states below the energy −Z²/(2ν²), with ν a continuous principal quantum number. Comparing the two energy sums at equal electron number gives, for 1 ≪ x ≪ ∛Z, the Scott correction Z²/2 to the atomic energy E(Z).

For two atoms with nuclear charges za and zb, the pair potential at small separation r is za·zb/r − W, where W = E(za) + E(zb) − E(za+zb).
-/

open Real

namespace AlgebraicStepsInTheThomasFermi

/-- With Sommerfeld's asymptote and a³ = 9π²/(128Z), the Thomas–Fermi potential 144·Z·a³/s⁴ equals 81π²/(8s⁴), which does not contain the nuclear charge Z. -/
theorem sommerfeld_potential_independent_of_nuclear_charge (s Z : ℝ) (hs : 0 < s) (hZ : 0 < Z) :
    Z * 144 * (9 * π ^ 2 / (128 * Z)) / s ^ 4 = 81 * π ^ 2 / (8 * s ^ 4) := by
  field_simp
  ring

/-- Three halves of the electron count x(x+1)(2x+1)/3 of the lowest x shells, which is the value of ν³ at equal electron number, equals (x + 1/2)³ − (x + 1/2)/4. The identity holds for every positive real x. -/
theorem three_halves_shell_electron_count_eq_shifted_cubic (x : ℝ) (hx : 0 < x) :
    3 / 2 * x * (x + 1) * (2 * x + 1) / 3 = (x + 1 / 2) ^ 3 - (x + 1 / 2) / 4 := by
  ring

/-- The Scott terms of the two separate atoms minus that of the united atom, (za² + zb² − (za + zb)²)/2, equal −za·zb. This is their contribution to W. -/
theorem scott_terms_of_atoms_minus_united_atom_eq_neg_charge_product (za zb : ℝ) (hza : 0 < za) (hzb : 0 < zb) :
    (za ^ 2 + zb ^ 2 - (za + zb) ^ 2) / 2 = (-za) * zb := by
  ring

end AlgebraicStepsInTheThomasFermi
